import Mathlib

/-!
# Copper concentration and flux over a rough nickel–copper film

A nickel–copper film with surface y = b cos kx (amplitude b, wavenumber k, lateral position x) grows from an electrolyte. Copper ions diffuse steadily with diffusivity D; their concentration c is c₀ at height y = d and vanishes on the film. To first order in b,
c/c₀ = y/d − b cos(kx) sinh k(d−y)/(d sinh kd).

A two-coefficient model, c = c₀ − G(d−y) − E cos(kx) sinh k(d−y), imposes c = 0 at crest and trough. Here ct = coth kd, q is the length b·ct·tanh kb, and Gm = G/c₀ = 1/(d−q). The model's copper fluxes at crest and trough, divided by the flat-film flux Dc₀/d, are fp and fm, taken as given: (1 − kb tanh kb ± kb·ct)/(1 − q/d), with plus for fp. In the same units, d·Gm is the laterally averaged flux through y = d.
-/

open Real

namespace CopperConcentrationAndFluxOverA

/-- For positive x, k and d, the term subtracted from y/d in the first-order concentration c/c₀, evaluated on the surface y = b cos kx, has derivative cos(kx)/d with respect to the amplitude b at b = 0. -/
theorem concentration_correction_on_surface_amplitude_derivative (x k d : ℝ) (hx : 0 < x) (hk : 0 < k) (hd : 0 < d) :
    deriv (fun b ↦ b * cos (k * x) * sinh (k * (d - b * cos (k * x))) / (d * sinh (k * d))) 0 = cos (k * x) / d := by
  have hder : HasDerivAt (fun b ↦ b * cos (k * x) * sinh (k * (d - b * cos (k * x))) / (d * sinh (k * d))) _ 0 :=
    (((hasDerivAt_id' _).mul_const (cos (k * x))).fun_mul ((((hasDerivAt_id' _).mul_const (cos (k * x))).const_sub d).const_mul k).sinh).div_const (d * sinh (k * d))
  rw [hder.deriv]
  field_simp
  ring

/-- With the given flux expressions of the two-coefficient model, half the difference between the crest and trough copper fluxes, divided by the laterally averaged flux, equals kb coth kd. -/
theorem crest_trough_flux_contrast_eq_kb_coth_kd (k d b ct q Gm fm fp : ℝ) (hk : 0 < k) (hd : 0 < d) (hb : 0 < b) (hne : d - q ≠ 0)
    (hne1 : 1 - q / d ≠ 0) (hne2 : 2 * d * Gm ≠ 0) (ect : ct = 1 / tanh (k * d))
    (eq : q = b * ct * tanh (k * b)) (eGm : Gm = 1 / (d - q))
    (efm : fm = (1 - k * b * tanh (k * b) - k * b * ct) / (1 - q / d))
    (efp : fp = (1 - k * b * tanh (k * b) + k * b * ct) / (1 - q / d)) :
    (fp - fm) / (2 * d * Gm) = k * b * ct := by
  subst efp efm eGm eq ect
  grind

end CopperConcentrationAndFluxOverA
